import Mathlib

/-!
# Coefficients of the Feynman-Hibbs potential and its leading correction

In the path integral, a particle of mass mm (for a pair, the reduced mass) fluctuates about its centroid. Here bb is β = 1/(k_B T) and hb is ħ. The following are taken as given. Per Cartesian direction, a free path's Fourier coefficients of mode n have variance cn = βħ²/(4π²n²·mm), and its displacement from the centroid has variance asq = βħ²/(12·mm). The Feynman-Hibbs potential, the Gaussian average of a smooth potential U with variance asq, expands as U + (asq/2)∇²U + (asq²/8)∇⁴U + …. To leading order, the exact centroid potential lies below it by (β·asq²/20)·tr(K²), where K is the Hessian of U. The numbers denFH and denVar are the numerical denominators of the ∇⁴U and tr(K²) coefficients. For a one-dimensional harmonic oscillator, om is the angular frequency ω, K = mm·ω², and θ denotes βħω/2.
-/

open Real

namespace CoefficientsOfTheFeynmanHibbsPotential

/-- With asq = βħ²/(12·mm), the coefficient asq²/8 of ∇⁴U in the Feynman-Hibbs expansion equals β²ħ⁴/(denFH·mm²), where denFH = 8·12² = 1152. -/
theorem feynman_hibbs_fourth_order_coefficient (bb hb mm asq denFH : ℝ) (hbb : 0 < bb) (hhb : 0 < hb) (hmm : 0 < mm)
    (easq : asq = bb * hb ^ 2 / (12 * mm)) (edenFH : denFH = 8 * 12 ^ 2) :
    asq ^ 2 / 8 = bb ^ 2 * hb ^ 4 / (denFH * mm ^ 2) := by
  subst edenFH easq
  ring

/-- With asq = βħ²/(12·mm), the coefficient β·asq²/20 of the tr(K²) term subtracted from the Feynman-Hibbs potential equals β³ħ⁴/(denVar·mm²), where denVar = 2·10·12² = 2880. -/
theorem centroid_correction_coefficient (bb hb mm asq denVar : ℝ) (hbb : 0 < bb) (hhb : 0 < hb) (hmm : 0 < mm)
    (easq : asq = bb * hb ^ 2 / (12 * mm)) (edenVar : denVar = 2 * 10 * 12 ^ 2) :
    bb * asq ^ 2 / 20 = bb ^ 3 * hb ^ 4 / (denVar * mm ^ 2) := by
  subst edenVar easq
  ring

/-- For the harmonic oscillator, the free-path mode variance cn multiplied by β·mm·ω² equals θ²/(π²n²), with θ = βħω/2. -/
theorem oscillator_scaled_mode_variance (bb hb mm om n cn : ℝ) (hbb : 0 < bb) (hhb : 0 < hb) (hmm : 0 < mm) (hom : 0 < om)
    (hn : 0 < n) (ecn : cn = bb * hb ^ 2 / (4 * π ^ 2 * n ^ 2 * mm)) :
    bb * mm * om ^ 2 * cn = (bb * hb * om / 2) ^ 2 / (π ^ 2 * n ^ 2) := by
  subst ecn
  field_simp
  ring

/-- For the harmonic oscillator, the term (β·asq²/20)·(mm·ω²)² subtracted from the Feynman-Hibbs potential equals θ⁴/(180β), with θ = βħω/2. -/
theorem oscillator_centroid_correction_term (bb hb mm om asq : ℝ) (hbb : 0 < bb) (hhb : 0 < hb) (hmm : 0 < mm) (hom : 0 < om)
    (easq : asq = bb * hb ^ 2 / (12 * mm)) :
    bb * asq ^ 2 * (mm * om ^ 2) ^ 2 / 20 = (bb * hb * om / 2) ^ 4 / (180 * bb) := by
  subst easq
  field_simp
  ring

end CoefficientsOfTheFeynmanHibbsPotential
